import Mathlib

/-!
# Thermal runaway of an etching bath: the full Arrhenius exponent

A well-mixed etching bath at temperature T is cooled by a coolant at fixed temperature Tz. With constant acid concentration and wetted area, its heat output is Q₀·exp[B(1/Tz − 1/T)]. Here Q₀ is the output at Tz, and B = E/R is the constant molar activation energy divided by the gas constant. The heat loss is UA·(T − Tz), with constant conductance UA.

The variable x = (T − Tz)/(Tz²/B) is the dimensionless temperature rise, so T = Tz + Tz²·x/B. The parameter z = Tz/B is the dimensionless coolant temperature. The steady heat balance reads ψ = f(x), where ψ = B·Q₀/(Tz²·UA) and f(x) = x·exp[−x/(1 + z·x)]. Setting z = 0 in the exponent amounts to replacing the Arrhenius exponent by its tangent at Tz. The function log is the natural logarithm.
-/

open Real

namespace ThermalRunawayOfAnEtchingBath

/-- For positive x, Tz and B, the Arrhenius exponent B(1/Tz − 1/T) at the bath temperature T = Tz + Tz²·x/B equals x/(1 + Tz·x/B). -/
theorem arrhenius_exponent_in_dimensionless_rise (x Tz B : ℝ) (hx : 0 < x) (hTz : 0 < Tz) (hB : 0 < B) :
    B * (1 / Tz - 1 / (Tz + Tz ^ 2 * x / B)) = x / (1 + Tz * x / B) := by
  field_simp
  ring

/-- At a fixed dimensionless temperature rise x > 0, the derivative of the exponent x/(1 + z·x) with respect to z, taken at z = 0, is −x². -/
theorem arrhenius_exponent_first_order_coefficient (x : ℝ) (hx : 0 < x) (hne : 1 + 0 * x ≠ 0) :
    deriv (fun z ↦ x / (1 + z * x)) 0 = -x ^ 2 := by
  have hder : HasDerivAt (fun z ↦ x / (1 + z * x)) _ 0 :=
    (hasDerivAt_const _ x).fun_div (((hasDerivAt_id' _).mul_const x).const_add 1) (by positivity)
  rw [hder.deriv]
  ring

/-- For positive x and z, the derivative of log f(x) = log x − x/(1 + z·x) with respect to the dimensionless temperature rise x, at fixed z, is 1/x − 1/(1 + z·x)². -/
theorem derivative_of_log_heat_balance_function (x z : ℝ) (hx : 0 < x) (hz : 0 < z) :
    deriv (fun x ↦ log x - x / (1 + z * x)) x = 1 / x - 1 / (1 + z * x) ^ 2 := by
  have hder : HasDerivAt (fun x ↦ log x - x / (1 + z * x)) _ x :=
    ((hasDerivAt_id' _).log (by positivity)).fun_sub ((hasDerivAt_id' _).fun_div (((hasDerivAt_id' _).const_mul z).const_add 1) (by positivity))
  rw [hder.deriv]
  ring

end ThermalRunawayOfAnEtchingBath
